import Mathlib

/-!
# Self-diffusion by interstitials and vacancies: response to temperature and supersaturation

Host atoms diffuse by independent interstitial and vacancy mechanisms, with dilute defects. In equilibrium D = D_I + D_V, where D_X = A_X·exp(−Q_X/kT) with constant parameters. The symbols qi and qv are the activation energies Q_I and Q_V, t is the thermal energy kT, and ll = ln(A_I/A_V). With r = D_I/D_V, x = ln r = ll − (qi − qv)/t, and the interstitial share is f = D_I/D = r/(1 + r). The apparent activation energy, −d ln D/d(1/kT), is qv + (qi − qv)·f.

When interstitials are injected to a supersaturation s, mass action divides the vacancy concentration by s, while defect diffusivities and correlation factors stay unchanged. Then D = ai·s + av/s, where ai and av are the equilibrium contributions D_I and D_V at the given temperature.
-/

open Real

namespace SelfDiffusionByInterstitialsAndVacancies

/-- For x = ln r > 0, the interstitial share f = exp(x)/(1 + exp(x)) satisfies df/dx = f(1 − f). -/
theorem interstitial_share_deriv_log_ratio (x : ℝ) (hx : 0 < x) :
    deriv (fun x ↦ exp x / (1 + exp x)) x = exp x / (1 + exp x) * (1 - exp x / (1 + exp x)) := by
  have hder : HasDerivAt (fun x ↦ exp x / (1 + exp x)) _ x :=
    (hasDerivAt_id' _).exp.fun_div ((hasDerivAt_id' _).exp.const_add 1) (by positivity)
  rw [hder.deriv]
  field_simp

/-- For positive t, qi, qv and ll, the derivative of the apparent activation energy with respect to the thermal energy t = kT is (qi − qv)²/t² · r/(1 + r)², where r = exp(ll − (qi − qv)/t). -/
theorem apparent_activation_energy_deriv_thermal_energy (t qi qv ll : ℝ) (ht : 0 < t) (hqi : 0 < qi) (hqv : 0 < qv) (hll : 0 < ll) :
    deriv (fun t ↦ qv + (qi - qv) / (1 + exp ((qi - qv) / t - ll))) t = (qi - qv) ^ 2 / t ^ 2 * exp (ll - (qi - qv) / t) / (1 + exp (ll - (qi - qv) / t)) ^ 2 := by
  have hder : HasDerivAt (fun t ↦ qv + (qi - qv) / (1 + exp ((qi - qv) / t - ll))) _ t :=
    ((hasDerivAt_const _ (qi - qv)).fun_div ((((hasDerivAt_const _ (qi - qv)).fun_div (hasDerivAt_id' _) (by positivity)).sub_const ll).exp.const_add 1) (by positivity)).const_add qv
  rw [hder.deriv]
  simp only [Real.exp_add, Real.exp_sub, Real.exp_neg]
  field_simp
  ring

/-- For positive s, ai and av, the self-diffusion coefficient D = ai·s + av/s satisfies s · d(ln D)/ds = 2f′ − 1, where f′ = ai·s/D is the interstitial share under injection. -/
theorem log_diffusion_coefficient_deriv_supersaturation (s ai av : ℝ) (hs : 0 < s) (hai : 0 < ai) (hav : 0 < av) :
    s * deriv (fun s ↦ log (ai * s + av / s)) s = 2 * ai * s / (ai * s + av / s) - 1 := by
  have hder : HasDerivAt (fun s ↦ log (ai * s + av / s)) _ s :=
    (((hasDerivAt_id' _).const_mul ai).fun_add ((hasDerivAt_const _ av).fun_div (hasDerivAt_id' _) (by positivity))).log (by positivity)
  rw [hder.deriv]
  field_simp
  ring

end SelfDiffusionByInterstitialsAndVacancies
